import Mathlib

/-!
# Critical Mott interaction of a multi-flavour lattice model in slave-spin mean-field theory

A lattice model has Nf equivalent flavours per cell, integer filling nn with 0 < nn < Nf, filling per flavour nu = nn/Nf, and interaction (U/2)(Q − nn)² for cell charge Q. The kinetic energy per cell and flavour at U = 0 is e. In slave-spin mean-field theory, hopping carries the spin operator S⁻ + cS⁺, and the insulator becomes unstable below U = |e|(1 + c)²(p + q)²/Nf. Here p = √((nn + 1)(Nf − nn)) and q = √(nn(Nf − nn + 1)) are matrix elements of the total lowering operator between flavour-symmetric states of charges nn + 1, nn and nn, nn − 1. Requiring quasiparticle weight 1 at U = 0 fixes c and gives Uc/|e| = Nf(p + q)²/(nn(Nf − nn)). Choosing c = 1, wrong away from half filling, gives 4(p + q)²/Nf. M counts orbitals with two spins each.
-/

open Real

namespace CriticalMottInteractionOfAMulti

/-- At half filling of M > 0 orbitals, with Nf = 2M and nn = M, the expression for Uc/|e| equals 8(M + 1). -/
theorem critical_interaction_at_half_filling (M : ℝ) (hM : 0 < M) :
    2 * M * (√((M + 1) * M) + √(M * (M + 1))) ^ 2 / (M * M) = 8 * (M + 1) := by
  field_simp
  rw [Real.sq_sqrt (by positivity)]
  ring

/-- The expression for the critical interaction obtained with c = 1 equals 4·nu·(1 − nu) times the correctly normalised expression Uc, both in units of |e|. -/
theorem critical_interaction_with_c_one_eq_four_nu_one_sub_nu_times_normalised (nu Nf nn p q : ℝ) (hnu : 0 < nu) (hNf : 0 < Nf) (hne : nn * (Nf - nn) ≠ 0)
    (enn : nn = nu * Nf) (ep : p = √((nn + 1) * (Nf - nn))) (eq : q = √(nn * (Nf - nn + 1))) :
    4 * (p + q) ^ 2 / Nf = 4 * nu * (1 - nu) * Nf * (p + q) ^ 2 / (nn * (Nf - nn)) := by
  subst eq ep enn
  grind

end CriticalMottInteractionOfAMulti
